import Mathlib

/-!
# Zn in a reused cleaning bath with a finite immersion time

Wafer lots of wetted area A release Zn into a well-mixed, initially clean bath of constant volume V by first-order exchange with release rate ks. At equilibrium, surface density equals K (a length) times concentration; xs = AK/V. Densities are scaled by the incoming surface density. At time ts after immersion, nt is the scaled surface density, ut is the scaled K times concentration (equal to us at immersion), and gt is the gap nt−ut. The fraction ez of the initial gap survives until withdrawal; each lot multiplies 1−ut by qs. With s the allowed scaled exit density, Ls = −ln(1−s) and lams = ln(1+xs). M0s is the real-valued lot number at which s is reached if every lot equilibrates; finite immersion shifts it by a1s·ez to first order. The expressions for nt, gt, qs, M0s and a1s are taken as hypotheses.
-/

open Real

namespace ZnInAReusedCleaningBath

/-- With the gap gt = (1 − us)·exp(−ks·(1 + xs)·ts), the scaled surface density nt = (us + xs + gt)/(1 + xs) has derivative −ks·(nt − ut) with respect to the time ts. -/
theorem surface_density_satisfies_rate_equation (xs ks ts us gt nt ut : ℝ) (hxs : 0 < xs) (hks : 0 < ks) (hts : 0 < ts) (hus : 0 < us)
    (egt : gt = (1 - us) * exp ((-ks) * (1 + xs) * ts))
    (ent : nt = (us + xs + gt) / (1 + xs)) (eut : ut = nt - gt) :
    deriv (fun ts ↦ (us + xs + (1 - us) * exp ((-ks) * (1 + xs) * ts)) / (1 + xs)) ts = (-ks) * (nt - ut) := by
  subst eut ent egt
  have hder : HasDerivAt (fun ts ↦ (us + xs + (1 - us) * exp ((-ks) * (1 + xs) * ts)) / (1 + xs)) _ ts :=
    ((((hasDerivAt_id' _).const_mul ((-ks) * (1 + xs))).exp.const_mul (1 - us)).const_add (us + xs)).div_const (1 + xs)
  rw [hder.deriv]
  field_simp
  ring

/-- With the same expressions for nt and gt, the scaled bath concentration ut = nt − gt has derivative xs·ks·(nt − ut) with respect to the time ts. -/
theorem bath_concentration_satisfies_rate_equation (xs ks ts us gt nt ut : ℝ) (hxs : 0 < xs) (hks : 0 < ks) (hts : 0 < ts) (hus : 0 < us)
    (egt : gt = (1 - us) * exp ((-ks) * (1 + xs) * ts))
    (ent : nt = (us + xs + gt) / (1 + xs)) (eut : ut = nt - gt) :
    deriv (fun ts ↦ (us + xs + (1 - us) * exp ((-ks) * (1 + xs) * ts)) / (1 + xs) - (1 - us) * exp ((-ks) * (1 + xs) * ts)) ts = xs * ks * (nt - ut) := by
  subst eut ent egt
  have hder : HasDerivAt (fun ts ↦ (us + xs + (1 - us) * exp ((-ks) * (1 + xs) * ts)) / (1 + xs) - (1 - us) * exp ((-ks) * (1 + xs) * ts)) _ ts :=
    (((((hasDerivAt_id' _).const_mul ((-ks) * (1 + xs))).exp.const_mul (1 - us)).const_add (us + xs)).div_const (1 + xs)).fun_sub (((hasDerivAt_id' _).const_mul ((-ks) * (1 + xs))).exp.const_mul (1 - us))
  rw [hder.deriv]
  field_simp
  ring

/-- The per-lot factor qs = (1 + ez·xs)/(1 + xs) exceeds its equilibrium value 1/(1 + xs) by ez·xs/(1 + xs). -/
theorem per_lot_factor_excess_over_equilibrium (xs ez qs : ℝ) (hxs : 0 < xs) (hez : 0 < ez) (eqs : qs = (1 + ez * xs) / (1 + xs)) :
    qs - 1 / (1 + xs) = ez * xs / (1 + xs) := by
  subst eqs
  ring

/-- The first-order coefficient a1s = −(1 − (M0s − 1)·xs)/lams, divided by the equilibrium crossing point M0s = Ls/lams, equals −((1 + xs)/Ls − xs/lams). -/
theorem relative_first_order_coefficient_of_bath_life (xs Ls lams M0s a1s : ℝ) (hxs : 0 < xs) (hLs : 0 < Ls) (hne : lams ≠ 0) (hne1 : M0s ≠ 0)
    (elams : lams = log (1 + xs)) (eM0s : M0s = Ls / lams)
    (ea1s : a1s = (-(1 - (M0s - 1) * xs)) / lams) :
    a1s / M0s = -((1 + xs) / Ls - xs / lams) := by
  subst ea1s eM0s elams
  field_simp
  ring

end ZnInAReusedCleaningBath
